import Mathlib

/-!
# Kirchhoff and Rayleigh–Sommerfeld corner waves behind a thin mask

A thin mask in the plane z = 0 is open in the quadrant x < 0, y < 0. A scalar plane wave of wavenumber k is tilted from the normal by the angle bt, along the diagonal and away from the shadow point P = (aa, aa, gs), where gs is the gap. P sees the corner at the angle th from the normal, so sin th = √2·aa/√(2·aa² + gs²).

The diffraction integrands have phase kΦ, with Φ = r − (x + y)·sin(bt)/√2 and r the distance from (x, y, 0) to P; xp denotes x. For large k, each integral is taken to be a common corner wave times its obliquity factor: cos th for the first Rayleigh–Sommerfeld integral, cos bt for the second, and their mean for Kirchhoff's.
-/

open Real

namespace KirchhoffAndRayleighSommerfeldCornerWaves

/-- For positive aa, gs and bt, the derivative of the path function Φ with respect to xp along the edge y = 0, taken at the corner xp = 0, is −(sin th + sin bt)/√2, with sin th written as √2·aa/√(2·aa² + gs²). -/
theorem phase_slope_at_corner (gs aa bt : ℝ) (hgs : 0 < gs) (haa : 0 < aa) (hbt : 0 < bt) :
    deriv (fun xp ↦ √((aa - xp) ^ 2 + (aa - 0) ^ 2 + gs ^ 2) - (xp + 0) * sin bt / √2) 0 = (-(√2 * aa / √(2 * aa ^ 2 + gs ^ 2) + sin bt)) / √2 := by
  have hder : HasDerivAt (fun xp ↦ √((aa - xp) ^ 2 + (aa - 0) ^ 2 + gs ^ 2) - (xp + 0) * sin bt / √2) _ 0 :=
    ((((((hasDerivAt_id' _).const_sub aa).fun_pow 2).add_const ((aa - 0) ^ 2)).add_const (gs ^ 2)).sqrt (by positivity)).fun_sub ((((hasDerivAt_id' _).add_const 0).mul_const (sin bt)).div_const (√2))
  rw [hder.deriv]
  field_simp
  ring

/-- For positive angles th and bt with cos bt + cos th ≠ 0, the Kirchhoff obliquity factor minus the first Rayleigh–Sommerfeld factor, divided by the Kirchhoff factor, equals (cos bt − cos th)/(cos bt + cos th). -/
theorem fractional_disagreement_of_obliquity_factors (th bt : ℝ) (hth : 0 < th) (hbt : 0 < bt) (hne : (cos bt + cos th) / 2 ≠ 0)
    (hne1 : cos bt + cos th ≠ 0) :
    ((cos bt + cos th) / 2 - cos th) / ((cos bt + cos th) / 2) = (cos bt - cos th) / (cos bt + cos th) := by
  field_simp
  ring

end KirchhoffAndRayleighSommerfeldCornerWaves
